import Mathlib

/-!
# Read window of a complementary resistive switch

Two identical bipolar resistive cells, A and B, are connected in series with opposite orientation, without line resistance. Each cell is ohmic, with low resistance rl or high resistance rh. A positive voltage across the pair drives A towards set (high to low) and B towards reset (low to high). A cell sets when its own voltage reaches the magnitude vs, and resets when it reaches the magnitude vr. The ratio q stands for rl/rh.

Bit 0 is stored as A high, B low, and bit 1 as A low, B high. A read at the pair voltage u sets A in bit 0, so that both cells are low, and leaves bit 1 unchanged. The read window extends from the turn-on voltage vs·(1 + q), where A sets, to the turn-off voltage 2·vr, where B resets with both cells low.
-/

open Real

namespace ReadWindowOfAComplementaryResistive

/-- For a pair in bit 0, the pair voltage that brings B to its reset threshold, divided by the pair voltage that brings A to its set threshold, equals (vr/vs)/q. -/
theorem reset_to_set_pair_voltage_ratio (vs vr q : ℝ) (hvs : 0 < vs) (hvr : 0 < vr) (hq : 0 < q) :
    vr * (1 + 1 / q) / (vs * (1 + q)) = vr / vs / q := by
  field_simp
  ring

/-- The value of vr/vs at which the turn-on and turn-off voltages coincide is (1 + q)/2, and the value at which both cells of bit 0 reach their thresholds together is q. The first minus the second is (1 − q)/2. -/
theorem gap_between_critical_threshold_ratios (q : ℝ) (hq : 0 < q) :
    (1 + q) / 2 - q = (1 - q) / 2 := by
  ring

/-- At fixed switching thresholds, the derivative of the turn-off voltage minus the turn-on voltage with respect to the resistance ratio q is −vs. -/
theorem deriv_window_width_wrt_resistance_ratio (vs vr q : ℝ) (hvs : 0 < vs) (hvr : 0 < vr) (hq : 0 < q) :
    deriv (fun q ↦ 2 * vr - vs * (1 + q)) q = -vs := by
  have hder : HasDerivAt (fun q ↦ 2 * vr - vs * (1 + q)) _ q :=
    (((hasDerivAt_id' _).const_add 1).const_mul vs).const_sub (2 * vr)
  rw [hder.deriv]
  ring

/-- At the same read voltage, the current with both cells low, divided by the current with one cell low and the other high, is (1 + rh/rl)/2. -/
theorem read_current_ratio (u rl rh : ℝ) (hu : 0 < u) (hrl : 0 < rl) (hrh : 0 < rh) :
    u / (2 * rl) / (u / (rh + rl)) = (1 + rh / rl) / 2 := by
  field_simp
  ring

end ReadWindowOfAComplementaryResistive
